import Mathlib

/-!
# Growth and etching in a fluoride ALD cycle: inverting four thickness readings

In a fluoride ALD cycle, HF adsorbs during the purge at constant flux Jf and desorbs with first-order rate constant kd. Nsol is the adsorbed amount per area at time tt, and Nini its initial value.

The net thickness change per cycle is modelled as Arrhenius deposition minus Arrhenius etching, with apparent activation energies E_g < E_e. At temperatures T_k with 1/T_k = 1/T_0−k/Θ (k = 0,…,3), the readings q0, q1, q2, q3 equal As·us^k−Bs·vs^k. Here As and Bs are the thicknesses deposited and removed per cycle at T_0, us = exp(E_g/(RΘ)), vs = exp(E_e/(RΘ)), ds = vs−us, and R is the gas constant.

First-order propagation of reading errors uses these cubics in an auxiliary variable z: l_u = (z−us)(z−vs)²/ds², l_v = (z−vs)(z−us)²/ds² and h_u = (z−vs)²/ds²+2·l_u/ds.
-/

open Real

namespace GrowthAndEtchingInAFluoride

/-- The adsorbed amount Nsol = Jf/kd + (Nini − Jf/kd)·exp(−kd·tt) has the time derivative Jf − kd·Nsol, adsorption minus desorption. -/
theorem adsorbed_hf_solves_rate_equation (Jf kd Nini tt Nsol : ℝ) (hJf : 0 < Jf) (hkd : 0 < kd) (hNini : 0 < Nini) (htt : 0 < tt)
    (eNsol : Nsol = Jf / kd + (Nini - Jf / kd) * exp ((-kd) * tt)) :
    deriv (fun tt ↦ Jf / kd + (Nini - Jf / kd) * exp ((-kd) * tt)) tt = Jf - kd * Nsol := by
  subst eNsol
  have hder : HasDerivAt (fun tt ↦ Jf / kd + (Nini - Jf / kd) * exp ((-kd) * tt)) _ tt :=
    (((hasDerivAt_id' _).const_mul (-kd)).exp.const_mul (Nini - Jf / kd)).const_add (Jf / kd)
  rw [hder.deriv]
  field_simp
  ring

/-- The determinant q0·q2 − q1² of the first three readings equals −As·Bs·ds². -/
theorem determinant_of_first_three_readings (us ds As Bs q0 vs q1 q2 : ℝ) (hus : 0 < us) (hds : 0 < ds) (hAs : 0 < As) (hBs : 0 < Bs)
    (eq0 : q0 = As - Bs) (evs : vs = us + ds) (eq1 : q1 = As * us - Bs * vs)
    (eq2 : q2 = As * us ^ 2 - Bs * vs ^ 2) :
    q0 * q2 - q1 ^ 2 = (-As) * Bs * ds ^ 2 := by
  subst eq2 eq1 evs eq0
  ring

/-- If q0·q2 − q1² is nonzero, the sum us + vs of the factors by which deposition and etching change per temperature step equals (q0·q3 − q1·q2)/(q0·q2 − q1²). -/
theorem sum_of_step_factors_from_readings (us ds As Bs q0 vs q1 q2 q3 : ℝ) (hus : 0 < us) (hds : 0 < ds) (hAs : 0 < As)
    (hBs : 0 < Bs) (hne : q0 * q2 - q1 ^ 2 ≠ 0) (eq0 : q0 = As - Bs) (evs : vs = us + ds)
    (eq1 : q1 = As * us - Bs * vs) (eq2 : q2 = As * us ^ 2 - Bs * vs ^ 2)
    (eq3 : q3 = As * us ^ 3 - Bs * vs ^ 3) :
    (q0 * q3 - q1 * q2) / (q0 * q2 - q1 ^ 2) = us + vs := by
  subst eq3 eq2 eq1 evs eq0
  field_simp
  ring

/-- If q0·q2 − q1² is nonzero, the product us·vs of the step factors of deposition and etching equals (q1·q3 − q2²)/(q0·q2 − q1²). -/
theorem product_of_step_factors_from_readings (us ds As Bs q0 vs q1 q2 q3 : ℝ) (hus : 0 < us) (hds : 0 < ds) (hAs : 0 < As)
    (hBs : 0 < Bs) (hne : q0 * q2 - q1 ^ 2 ≠ 0) (eq0 : q0 = As - Bs) (evs : vs = us + ds)
    (eq1 : q1 = As * us - Bs * vs) (eq2 : q2 = As * us ^ 2 - Bs * vs ^ 2)
    (eq3 : q3 = As * us ^ 3 - Bs * vs ^ 3) :
    (q1 * q3 - q2 ^ 2) / (q0 * q2 - q1 ^ 2) = us * vs := by
  subst eq3 eq2 eq1 evs eq0
  grind

/-- The thickness As deposited per cycle at T_0 equals (vs·q0 − q1)/ds. -/
theorem deposition_from_first_two_readings (us ds As Bs q0 vs q1 : ℝ) (hus : 0 < us) (hds : 0 < ds) (hAs : 0 < As) (hBs : 0 < Bs)
    (eq0 : q0 = As - Bs) (evs : vs = us + ds) (eq1 : q1 = As * us - Bs * vs) :
    (vs * q0 - q1) / ds = As := by
  subst eq1 evs eq0
  field_simp
  ring

/-- The thickness Bs removed per cycle at T_0 equals (us·q0 − q1)/ds. -/
theorem etching_from_first_two_readings (us ds As Bs q0 vs q1 : ℝ) (hus : 0 < us) (hds : 0 < ds) (hAs : 0 < As) (hBs : 0 < Bs)
    (eq0 : q0 = As - Bs) (evs : vs = us + ds) (eq1 : q1 = As * us - Bs * vs) :
    (us * q0 - q1) / ds = Bs := by
  subst eq1 evs eq0
  field_simp
  ring

/-- The reading q1 equals q0 scaled by the deposition step factor us, minus the etching term Bs·ds. -/
theorem second_reading_lowered_by_etching (us ds As Bs q0 vs q1 : ℝ) (hus : 0 < us) (hds : 0 < ds) (hAs : 0 < As) (hBs : 0 < Bs)
    (eq0 : q0 = As - Bs) (evs : vs = us + ds) (eq1 : q1 = As * us - Bs * vs) :
    q1 = us * q0 - Bs * ds := by
  subst eq1 evs eq0
  ring

/-- The derivative of the cubic l_u with respect to z equals 1 at z = us. -/
theorem l_u_has_unit_slope_at_us (us ds : ℝ) (hus : 0 < us) (hds : 0 < ds) :
    deriv (fun z ↦ (z - us) * (z - (us + ds)) ^ 2 / ds ^ 2) us = 1 := by
  have hder : HasDerivAt (fun z ↦ (z - us) * (z - (us + ds)) ^ 2 / ds ^ 2) _ us :=
    (((hasDerivAt_id' _).sub_const us).fun_mul (((hasDerivAt_id' _).sub_const (us + ds)).fun_pow 2)).div_const (ds ^ 2)
  rw [hder.deriv]
  field_simp
  ring

/-- The derivative of the cubic l_v with respect to z equals 1 at z = vs. -/
theorem l_v_has_unit_slope_at_vs (us ds vs : ℝ) (hus : 0 < us) (hds : 0 < ds) (evs : vs = us + ds) :
    deriv (fun z ↦ (z - (us + ds)) * (z - us) ^ 2 / ds ^ 2) vs = 1 := by
  subst evs
  have hder : HasDerivAt (fun z ↦ (z - (us + ds)) * (z - us) ^ 2 / ds ^ 2) _ (us + ds) :=
    (((hasDerivAt_id' _).sub_const (us + ds)).fun_mul (((hasDerivAt_id' _).sub_const us).fun_pow 2)).div_const (ds ^ 2)
  rw [hder.deriv]
  field_simp
  ring

/-- The cubic h_u takes the value 1 at z = us. -/
theorem h_u_equals_one_at_us (us ds : ℝ) (hus : 0 < us) (hds : 0 < ds) :
    (us - (us + ds)) ^ 2 / ds ^ 2 + 2 * ((us - us) * (us - (us + ds)) ^ 2 / ds ^ 2) / ds = 1 := by
  field_simp
  ring

/-- The derivative of the cubic h_u with respect to z vanishes at z = us, stated as 1 + h_u′(us) = 1. -/
theorem h_u_has_zero_slope_at_us (us ds : ℝ) (hus : 0 < us) (hds : 0 < ds) :
    1 + deriv (fun z ↦ (z - (us + ds)) ^ 2 / ds ^ 2 + 2 * ((z - us) * (z - (us + ds)) ^ 2 / ds ^ 2) / ds) us = 1 := by
  have hder : HasDerivAt (fun z ↦ (z - (us + ds)) ^ 2 / ds ^ 2 + 2 * ((z - us) * (z - (us + ds)) ^ 2 / ds ^ 2) / ds) _ us :=
    ((((hasDerivAt_id' _).sub_const (us + ds)).fun_pow 2).div_const (ds ^ 2)).fun_add ((((((hasDerivAt_id' _).sub_const us).fun_mul (((hasDerivAt_id' _).sub_const (us + ds)).fun_pow 2)).div_const (ds ^ 2)).const_mul 2).div_const ds)
  rw [hder.deriv]
  field_simp
  ring

/-- The derivative of the cubic h_u with respect to z vanishes at z = vs, stated as 1 + h_u′(vs) = 1. -/
theorem h_u_has_zero_slope_at_vs (us ds vs : ℝ) (hus : 0 < us) (hds : 0 < ds) (evs : vs = us + ds) :
    1 + deriv (fun z ↦ (z - (us + ds)) ^ 2 / ds ^ 2 + 2 * ((z - us) * (z - (us + ds)) ^ 2 / ds ^ 2) / ds) vs = 1 := by
  subst evs
  have hder : HasDerivAt (fun z ↦ (z - (us + ds)) ^ 2 / ds ^ 2 + 2 * ((z - us) * (z - (us + ds)) ^ 2 / ds ^ 2) / ds) _ (us + ds) :=
    ((((hasDerivAt_id' _).sub_const (us + ds)).fun_pow 2).div_const (ds ^ 2)).fun_add ((((((hasDerivAt_id' _).sub_const us).fun_mul (((hasDerivAt_id' _).sub_const (us + ds)).fun_pow 2)).div_const (ds ^ 2)).const_mul 2).div_const ds)
  rw [hder.deriv]
  ring

end GrowthAndEtchingInAFluoride
